import Mathlib

/-!
# Fermi wave vectors and exchange splitting from the dephasing of transverse spin

Transverse spin current enters a model ferromagnet ballistically, uniformly over the minority Fermi disk. The parabolic bands have common mass m and Fermi radii ku > kd. The spin components' normal wave numbers a, b differ by Δ, which runs from δ = ku − kd (disk centre) to K = √(ku² − kd²) (rim). The normalized transverse current at depth d is ∫ w(Δ) exp(iΔd) dΔ, with w = (K⁴/Δ³ − Δ)/(2kd²). Its leading large-depth term has wave number δ and modulus 2ku/(kd δ d); matching these to measurements determines ku and kd.

Symbols: s is δ, k is kd (so k + s is ku), y is Δ, bs is b, K2s is K². v is the modulus M measured at depth z. rs, kds, kus are the inferred r = ku/kd, kd, ku. Es is ku² − kd² = 2mE/ħ², E being the exchange splitting.
-/

open Real

namespace FermiWaveVectorsAndExchangeSplitting

/-- With K² = δ(2kd + δ), the normal wave numbers b = (K²/Δ − Δ)/2 and a = b + Δ satisfy a² − b² = ku² − kd². -/
theorem normal_wave_numbers_sq_diff_eq_fermi_radii_sq_diff (k s y K2s bs : ℝ) (hk : 0 < k) (hs : 0 < s) (hy : 0 < y) (eK2s : K2s = s * (2 * k + s))
    (ebs : bs = (K2s / y - y) / 2) :
    (bs + y) ^ 2 - bs ^ 2 = (k + s) ^ 2 - k ^ 2 := by
  subst ebs eK2s
  field_simp
  ring

/-- At the centre of the disk, Δ = δ, the minority normal wave number (K²/Δ − Δ)/2 equals kd. -/
theorem minority_normal_wave_number_at_centre (k s : ℝ) (hk : 0 < k) (hs : 0 < s) :
    (s * (2 * k + s) / s - s) / 2 = k := by
  field_simp
  ring

/-- At the centre of the disk, Δ = δ, the weight w equals 2ku/(kd δ). -/
theorem weight_at_centre (k s : ℝ) (hk : 0 < k) (hs : 0 < s) :
    ((s * (2 * k + s)) ^ 2 / s ^ 3 - s) / (2 * k ^ 2) = 2 * (k + s) / (k * s) := by
  field_simp
  ring

/-- At the rim of the disk, Δ = K, the weight w is zero. -/
theorem weight_vanishes_at_rim (k s K2s : ℝ) (hk : 0 < k) (hs : 0 < s) (eK2s : K2s = s * (2 * k + s)) :
    ((s * (2 * k + s)) ^ 2 / (√K2s) ^ 3 - √K2s) / (2 * k ^ 2) = 0 := by
  subst eK2s
  grind

/-- With r = Mδz/2, kd = δ/(r − 1) and ku = kd + δ, the modulus 2ku/(kd δ z) of the leading term at depth z equals the measured M. -/
theorem inferred_radii_reproduce_measured_modulus (s z v rs kds kus : ℝ) (hs : 0 < s) (hz : 0 < z) (hv : 0 < v) (hne : rs - 1 ≠ 0)
    (hne1 : kds * s * z ≠ 0) (ers : rs = v * s * z / 2) (ekds : kds = s / (rs - 1))
    (ekus : kus = kds + s) :
    2 * kus / (kds * s * z) = v := by
  subst ekus ekds ers
  grind

/-- For the inferred Fermi radii, ku² − kd², the exchange splitting times 2m/ħ², equals δ²(r + 1)/(r − 1). -/
theorem scaled_exchange_splitting_from_difference_and_ratio (s z v rs kds kus Es : ℝ) (hs : 0 < s) (hz : 0 < z) (hv : 0 < v) (hne : rs - 1 ≠ 0)
    (ers : rs = v * s * z / 2) (ekds : kds = s / (rs - 1)) (ekus : kus = kds + s)
    (eEs : Es = kus ^ 2 - kds ^ 2) :
    Es = s ^ 2 * (rs + 1) / (rs - 1) := by
  subst eEs ekus ekds ers
  grind

/-- At fixed modulus M and depth z, the inferred minority radius kd = δ/(Mδz/2 − 1) has logarithmic derivative (δ/kd) ∂kd/∂δ = −1/(r − 1). -/
theorem minority_radius_log_deriv_wrt_wave_number (s z v rs kds : ℝ) (hs : 0 < s) (hz : 0 < z) (hv : 0 < v) (hne : rs - 1 ≠ 0)
    (hne1 : kds ≠ 0) (hne2 : v * s * z / 2 - 1 ≠ 0) (ers : rs = v * s * z / 2)
    (ekds : kds = s / (rs - 1)) :
    s * deriv (fun s ↦ s / (v * s * z / 2 - 1)) s / kds = (-1) / (rs - 1) := by
  subst ekds ers
  have hder : HasDerivAt (fun s ↦ s / (v * s * z / 2 - 1)) _ s :=
    (hasDerivAt_id' _).fun_div (((((hasDerivAt_id' _).const_mul v).mul_const z).div_const 2).sub_const 1) hne2
  rw [hder.deriv]
  field_simp
  ring

/-- At fixed δ and depth z, the inferred minority radius has logarithmic derivative (M/kd) ∂kd/∂M = −r/(r − 1). -/
theorem minority_radius_log_deriv_wrt_modulus (s z v rs kds : ℝ) (hs : 0 < s) (hz : 0 < z) (hv : 0 < v) (hne : rs - 1 ≠ 0)
    (hne1 : kds ≠ 0) (hne2 : v * s * z / 2 - 1 ≠ 0) (ers : rs = v * s * z / 2)
    (ekds : kds = s / (rs - 1)) :
    v * deriv (fun v ↦ s / (v * s * z / 2 - 1)) v / kds = (-rs) / (rs - 1) := by
  subst ekds ers
  have hder : HasDerivAt (fun v ↦ s / (v * s * z / 2 - 1)) _ v :=
    (hasDerivAt_const _ s).fun_div (((((hasDerivAt_id' _).mul_const s).mul_const z).div_const 2).sub_const 1) hne2
  rw [hder.deriv]
  field_simp
  ring

/-- At fixed modulus M and depth z, the inferred majority radius ku = δ/(Mδz/2 − 1) + δ has logarithmic derivative (δ/ku) ∂ku/∂δ = (r − 2)/(r − 1). -/
theorem majority_radius_log_deriv_wrt_wave_number (s z v rs kds kus : ℝ) (hs : 0 < s) (hz : 0 < z) (hv : 0 < v) (hne : rs - 1 ≠ 0)
    (hne1 : kus ≠ 0) (hne2 : v * s * z / 2 - 1 ≠ 0) (ers : rs = v * s * z / 2)
    (ekds : kds = s / (rs - 1)) (ekus : kus = kds + s) :
    s * deriv (fun s ↦ s / (v * s * z / 2 - 1) + s) s / kus = (rs - 2) / (rs - 1) := by
  subst ekus ekds ers
  have hder : HasDerivAt (fun s ↦ s / (v * s * z / 2 - 1) + s) _ s :=
    ((hasDerivAt_id' _).fun_div (((((hasDerivAt_id' _).const_mul v).mul_const z).div_const 2).sub_const 1) hne2).fun_add (hasDerivAt_id' _)
  rw [hder.deriv]
  grind

/-- At fixed δ and depth z, the inferred majority radius has logarithmic derivative (M/ku) ∂ku/∂M = −1/(r − 1). -/
theorem majority_radius_log_deriv_wrt_modulus (s z v rs kds kus : ℝ) (hs : 0 < s) (hz : 0 < z) (hv : 0 < v) (hne : rs - 1 ≠ 0)
    (hne1 : kus ≠ 0) (hne2 : v * s * z / 2 - 1 ≠ 0) (ers : rs = v * s * z / 2)
    (ekds : kds = s / (rs - 1)) (ekus : kus = kds + s) :
    v * deriv (fun v ↦ s / (v * s * z / 2 - 1) + s) v / kus = (-1) / (rs - 1) := by
  subst ekus ekds ers
  have hder : HasDerivAt (fun v ↦ s / (v * s * z / 2 - 1) + s) _ v :=
    ((hasDerivAt_const _ s).fun_div (((((hasDerivAt_id' _).mul_const s).mul_const z).div_const 2).sub_const 1) hne2).add_const s
  rw [hder.deriv]
  grind

/-- At fixed modulus M and depth z, the inferred scaled exchange splitting Es = ku² − kd² has logarithmic derivative (δ/Es) ∂Es/∂δ = 2 − 2r/(r² − 1). -/
theorem exchange_splitting_log_deriv_wrt_wave_number (s z v rs kds kus Es : ℝ) (hs : 0 < s) (hz : 0 < z) (hv : 0 < v) (hne : rs - 1 ≠ 0)
    (hne1 : Es ≠ 0) (hne2 : v * s * z / 2 - 1 ≠ 0) (hne3 : rs ^ 2 - 1 ≠ 0)
    (ers : rs = v * s * z / 2) (ekds : kds = s / (rs - 1)) (ekus : kus = kds + s)
    (eEs : Es = kus ^ 2 - kds ^ 2) :
    s * deriv (fun s ↦ (s / (v * s * z / 2 - 1) + s) ^ 2 - (s / (v * s * z / 2 - 1)) ^ 2) s / Es = 2 - 2 * rs / (rs ^ 2 - 1) := by
  subst eEs ekus ekds ers
  have hder : HasDerivAt (fun s ↦ (s / (v * s * z / 2 - 1) + s) ^ 2 - (s / (v * s * z / 2 - 1)) ^ 2) _ s :=
    ((((hasDerivAt_id' _).fun_div (((((hasDerivAt_id' _).const_mul v).mul_const z).div_const 2).sub_const 1) hne2).fun_add (hasDerivAt_id' _)).fun_pow 2).fun_sub (((hasDerivAt_id' _).fun_div (((((hasDerivAt_id' _).const_mul v).mul_const z).div_const 2).sub_const 1) hne2).fun_pow 2)
  rw [hder.deriv]
  grind

/-- At fixed δ and depth z, the inferred scaled exchange splitting Es = ku² − kd² has logarithmic derivative (M/Es) ∂Es/∂M = −2r/(r² − 1). -/
theorem exchange_splitting_log_deriv_wrt_modulus (s z v rs kds kus Es : ℝ) (hs : 0 < s) (hz : 0 < z) (hv : 0 < v) (hne : rs - 1 ≠ 0)
    (hne1 : Es ≠ 0) (hne2 : v * s * z / 2 - 1 ≠ 0) (hne3 : rs ^ 2 - 1 ≠ 0)
    (ers : rs = v * s * z / 2) (ekds : kds = s / (rs - 1)) (ekus : kus = kds + s)
    (eEs : Es = kus ^ 2 - kds ^ 2) :
    v * deriv (fun v ↦ (s / (v * s * z / 2 - 1) + s) ^ 2 - (s / (v * s * z / 2 - 1)) ^ 2) v / Es = (-2) * rs / (rs ^ 2 - 1) := by
  subst eEs ekus ekds ers
  have hder : HasDerivAt (fun v ↦ (s / (v * s * z / 2 - 1) + s) ^ 2 - (s / (v * s * z / 2 - 1)) ^ 2) _ v :=
    ((((hasDerivAt_const _ s).fun_div (((((hasDerivAt_id' _).mul_const s).mul_const z).div_const 2).sub_const 1) hne2).add_const s).fun_pow 2).fun_sub (((hasDerivAt_const _ s).fun_div (((((hasDerivAt_id' _).mul_const s).mul_const z).div_const 2).sub_const 1) hne2).fun_pow 2)
  rw [hder.deriv]
  grind

end FermiWaveVectorsAndExchangeSplitting
